import Mathlib

/-!
# Surrogate diffusivity for a moving dopant front: matching coefficients and a change of surface concentration

Dopant diffuses into an initially empty solid with fixed surface concentration Cₛ; c = C/Cₛ is the relative concentration. The profile x = a√t(1−cⁿ), with depth x, time t and exponent n > 0, belongs to the diffusivity D = (a²n/2)cⁿ[1−cⁿ/(n+1)], a surrogate for the power law Kcⁿ. Both give the same first moment ∫xC dx when a²/K = (2n+1)/n². Their ratio tends to 1 at the front (c → 0) when a²/K = 2/n, and equals 1 at the surface (c = 1) when a²/K = 2(n+1)/n².

For n = 2, the surface concentration changes from C₁ to C₂, with sg = C₂/C₁. With c = C/C₂ and a₂ the moment-matched coefficient at C₂, the surrogate retained from C₁ is a₂²c²(1−sg²c²/3), while the one rebuilt for C₂ is a₂²c²(1−c²/3). The theorems take these expressions as given and simplify their ratios.
-/

open Real

namespace SurrogateDiffusivityForAMovingDopant

/-- For n > 0, the front-matched value a²/K = 2/n divided by the moment-matched value (2n+1)/n² equals 2n/(2n+1). -/
theorem front_matched_to_moment_matched_a_squared_ratio (n : ℝ) (hn : 0 < n) :
    2 / n / ((2 * n + 1) / n ^ 2) = 2 * n / (2 * n + 1) := by
  field_simp

/-- For n > 0, the surface-matched value a²/K = 2(n+1)/n² divided by the moment-matched value (2n+1)/n² equals (2n+2)/(2n+1). -/
theorem surface_matched_to_moment_matched_a_squared_ratio (n : ℝ) (hn : 0 < n) :
    2 * (n + 1) / n ^ 2 / ((2 * n + 1) / n ^ 2) = (2 * n + 2) / (2 * n + 1) := by
  field_simp

/-- For sg > 0, the ratio (1 − sg²c²/3)/(1 − c²/3) of the retained to the rebuilt diffusivity equals (3 − sg²)/2 at the surface, c = 1. -/
theorem retained_to_rebuilt_diffusivity_ratio_at_surface (sg : ℝ) (hsg : 0 < sg) (hne : 1 - 1 ^ 2 / 3 ≠ 0) :
    (1 - sg ^ 2 * 1 ^ 2 / 3) / (1 - 1 ^ 2 / 3) = (3 - sg ^ 2) / 2 := by
  ring

end SurrogateDiffusivityForAMovingDopant
